import Mathlib

/-!
# Spin currents and dissipation at an antiparallel magnetic boundary

Two layers of the same ferromagnetic metal with opposite magnetisations meet at z = 0, and a constant total charge current density J flows along +z. Each spin channel obeys Ohm's law, with resistivity 2·rs·(1 − b) for majority and 2·rs·(1 + b) for minority electrons; b is the bulk spin asymmetry. Up electrons are the majority in the left layer (z < 0) and the minority in the right. The spin current s is the up minus the down current density. The spin accumulation Δ is the up minus the down electrochemical potential, in volts. Spin flips transfer charge from up to down at the rate Δ/(4·rs·L²) per volume, where L is the spin diffusion length. The boundary itself neither resists the current nor flips spins. For layers of thickness d₁ (left) and d₂ (right) between contacts that hold Δ = 0, p = tanh(d₁/L) and q = tanh(d₂/L).
-/

open Real

namespace SpinCurrentsAndDissipationAtAn

/-- In the left layer, the difference between the potential slopes that Ohm's law gives for the up and down channels equals −2·rs·(s − b·J). -/
theorem spin_accumulation_slope_in_left_layer (rs b J s : ℝ) (hrs : 0 < rs) (hb : 0 < b) (hJ : 0 < J) :
    (-rs) * (1 - b) * (J + s) + rs * (1 + b) * (J - s) = (-2) * rs * (s - b * J) := by
  ring

/-- For the long left layer's spin current s = b·J·(1 − exp(z/L)), the derivative of s/2 with respect to z equals −Δ/(4·rs·L²), with Δ = 2·b·rs·L·J·exp(z/L). -/
theorem spin_current_profile_satisfies_flip_balance (rs b L J z : ℝ) (hrs : 0 < rs) (hb : 0 < b) (hL : 0 < L) (hJ : 0 < J) :
    deriv (fun z ↦ b * J * (1 - exp (z / L)) / 2) z = (-2) * b * rs * L * J * exp (z / L) / (4 * rs * L ^ 2) := by
  have hder : HasDerivAt (fun z ↦ b * J * (1 - exp (z / L)) / 2) _ z :=
    ((((hasDerivAt_id' _).div_const L).exp.const_sub 1).const_mul (b * J)).div_const 2
  rw [hder.deriv]
  field_simp
  ring

/-- The Ohmic power per volume of the two channels in the left layer is the sum of rs·(1 − b²)·J², its value at s = b·J, and the excess rs·(s − b·J)². -/
theorem channel_dissipation_in_left_layer (rs b J s : ℝ) (hrs : 0 < rs) (hb : 0 < b) (hJ : 0 < J) :
    2 * rs * (1 - b) * ((J + s) / 2) ^ 2 + 2 * rs * (1 + b) * ((J - s) / 2) ^ 2 = rs * (s - b * J) ^ 2 + rs * (1 - b ^ 2) * J ^ 2 := by
  ring

/-- For the spin current b·J·(p − q)/(p + q) at the boundary, the excess power per area p·(s/J − b)² + q·(s/J + b)², in units of rs·L·J², equals 4·b²·p·q/(p + q). -/
theorem excess_dissipation_at_boundary_spin_current (b p q : ℝ) (hb : 0 < b) (hp : 0 < p) (hq : 0 < q) :
    p * (b * (p - q) / (p + q) - b) ^ 2 + q * (b * (p - q) / (p + q) + b) ^ 2 = 4 * b ^ 2 * p * q / (p + q) := by
  field_simp
  ring

end SpinCurrentsAndDissipationAtAn
